import Mathlib

/-!
# Exponential heating in a discharge gap: one node and the continuous slab

Motionless gas between two wide plates, Ls apart and held at temperature Tw, loses heat only by conduction, with constant conductivity ks and volumetric heat capacity Cs. The heating per unit volume is qs·exp(u), where u = bs·(T − Tw) is the scaled temperature rise and qs, bs are positive constants. The heating strength is δ = bs·qs·Ls²/(4·ks).

In the one-node model, a midplane node represents the central layer of thickness Ls/2 and conducts to each wall over a length Ls/2. Time t is scaled as τ = 4·ks·t/(Cs·Ls²).

In the continuous slab, x is the position from the midplane in units of Ls/2. The steady profiles, solving d²u/dx² + δ·exp(u) = 0 with u(±1) = 0, are u = 2·ln(cosh a) − 2·ln(cosh(a·x)), with parameter a > 0 and δ = 2a²/cosh²a.
-/

open Real

namespace ExponentialHeatingInADischargeGap

/-- The node's net power per unit plate area (heating minus conduction loss), divided by its heat capacity per unit area Cs·Ls/2 and multiplied by bs and by the time scale Cs·Ls²/(4·ks), equals δ·exp(u) − 2u. -/
theorem node_heat_balance_in_scaled_form (u qs ks bs Ls Cs : ℝ) (hu : 0 < u) (hqs : 0 < qs) (hks : 0 < ks) (hbs : 0 < bs)
    (hLs : 0 < Ls) (hCs : 0 < Cs) :
    (qs * exp u * Ls / 2 - 4 * ks * u / (bs * Ls)) * bs / (Cs * Ls / 2) * Cs * Ls ^ 2 / (4 * ks) = bs * qs * Ls ^ 2 / (4 * ks) * exp u - 2 * u := by
  field_simp

/-- For a > 0, the logarithm of the slab's heating strength δ = 2a²/cosh²a has the derivative 2(1 − a·tanh a)/a with respect to the profile parameter a. -/
theorem log_derivative_of_slab_heating_strength (a : ℝ) (ha : 0 < a) :
    deriv (fun a ↦ log (2 * a ^ 2 / (cosh a) ^ 2)) a = 2 * (1 - a * tanh a) / a := by
  have hder : HasDerivAt (fun a ↦ log (2 * a ^ 2 / (cosh a) ^ 2)) _ a :=
    ((((hasDerivAt_id' _).fun_pow 2).const_mul 2).fun_div ((hasDerivAt_id' _).cosh.fun_pow 2) (by positivity)).log (by positivity)
  rw [hder.deriv]
  simp only [Real.sinh_eq, Real.cosh_eq, Real.tanh_eq_sinh_div_cosh]
  field_simp
  ring

/-- At the wall x = 1, the steady slab profile with parameter a > 0 has the slope du/dx = −2a·tanh a. -/
theorem slab_profile_slope_at_wall (a : ℝ) (ha : 0 < a) :
    deriv (fun x ↦ 2 * log (cosh a) - 2 * log (cosh (a * x))) 1 = (-2) * a * tanh a := by
  have hder : HasDerivAt (fun x ↦ 2 * log (cosh a) - 2 * log (cosh (a * x))) _ 1 :=
    ((((hasDerivAt_id' _).const_mul a).cosh.log (by positivity)).const_mul 2).const_sub (2 * log (cosh a))
  rw [hder.deriv]
  rw [Real.tanh_eq_sinh_div_cosh]
  field_simp

end ExponentialHeatingInADischargeGap
